import Mathlib

/-!
# Bow of a back-ground wafer: biaxial modulus and the effect of polishing

A thin, free, linearly elastic wafer of a cubic crystal such as silicon, cut on (001) or (111), is bowed by a thin stressed layer on its back. The stiffness constants are c11, c12, c44; Kb is the bulk modulus and Gs the cut's shear modulus. The equibiaxial in-plane strain is ep, the normal strain en, and enstar = ep(4Gs − 6Kb)/(3Kb + 4Gs) is the normal strain for free faces. Es and nu are an isotropic solid's Young's modulus and Poisson's ratio.

For strains linear in the displacements, the bow is proportional to the layer's force per length and inversely proportional to the biaxial modulus and the squared thickness. The layer's stress decays exponentially with depth, with decay length ls. Polishing a depth ds off the back of a wafer of initial thickness ts, leaving the remaining stress unchanged, multiplies the bow by exp(−ds/ls)·(ts/(ts − ds))².
-/

open Real

namespace BowOfABackGroundWafer

/-- For a (001) wafer under equibiaxial strain, the elastic energy density is the sum of a volume term K(2ep + en)²/2 and a shear term 2G(ep − en)²/3, with K = (c11 + 2c12)/3 and G = (c11 − c12)/2. -/
theorem energy_density_001_splits_into_volume_and_shear (c11 c12 ep en : ℝ) (hc11 : 0 < c11) (hc12 : 0 < c12) :
    c11 * (2 * ep ^ 2 + en ^ 2) / 2 + c12 * (ep ^ 2 + 2 * ep * en) = (c11 + 2 * c12) / 3 * (2 * ep + en) ^ 2 / 2 + 2 * ((c11 - c12) / 2) * (ep - en) ^ 2 / 3 := by
  ring

/-- For a (111) wafer, whose strain in the cube axes has diagonal components ep + (en − ep)/3 and off-diagonal components (en − ep)/3, the elastic energy density is K(2ep + en)²/2 + 2G(ep − en)²/3, with K = (c11 + 2c12)/3 and G = c44. -/
theorem energy_density_111_splits_into_volume_and_shear (c11 c12 c44 ep en : ℝ) (hc11 : 0 < c11) (hc12 : 0 < c12) (hc44 : 0 < c44) :
    (3 * c11 / 2 + 3 * c12) * (ep + (en - ep) / 3) ^ 2 + 6 * c44 * ((en - ep) / 3) ^ 2 = (c11 + 2 * c12) / 3 * (2 * ep + en) ^ 2 / 2 + 2 * c44 * (ep - en) ^ 2 / 3 := by
  ring

/-- At en = enstar, the derivatives of the volume term and the shear term of the energy density with respect to the normal strain en are equal and opposite. -/
theorem energy_density_stationary_at_free_face_strain (Kb Gs ep enstar : ℝ) (hKb : 0 < Kb) (hGs : 0 < Gs)
    (eenstar : enstar = ep * (4 * Gs - 6 * Kb) / (3 * Kb + 4 * Gs)) :
    deriv (fun en ↦ Kb * (2 * ep + en) ^ 2 / 2) enstar = -deriv (fun en ↦ 2 * Gs * (ep - en) ^ 2 / 3) enstar := by
  subst eenstar
  have hder1 : HasDerivAt (fun en ↦ Kb * (2 * ep + en) ^ 2 / 2) _ (ep * (4 * Gs - 6 * Kb) / (3 * Kb + 4 * Gs)) :=
    ((((hasDerivAt_id' _).const_add (2 * ep)).fun_pow 2).const_mul Kb).div_const 2
  have hder2 : HasDerivAt (fun en ↦ 2 * Gs * (ep - en) ^ 2 / 3) _ (ep * (4 * Gs - 6 * Kb) / (3 * Kb + 4 * Gs)) :=
    ((((hasDerivAt_id' _).const_sub ep).fun_pow 2).const_mul (2 * Gs)).div_const 3
  rw [hder1.deriv, hder2.deriv]
  field_simp
  ring

/-- At the normal strain enstar, the energy density equals M·ep², where the biaxial modulus M is given by 1/M = 1/(6Gs) + 2/(9Kb). -/
theorem energy_density_at_free_face_strain_gives_biaxial_modulus (Kb Gs ep enstar : ℝ) (hKb : 0 < Kb) (hGs : 0 < Gs)
    (eenstar : enstar = ep * (4 * Gs - 6 * Kb) / (3 * Kb + 4 * Gs)) :
    Kb * (2 * ep + enstar) ^ 2 / 2 + 2 * Gs * (ep - enstar) ^ 2 / 3 = ep ^ 2 / (1 / (6 * Gs) + 2 / (9 * Kb)) := by
  subst eenstar
  field_simp
  ring

/-- For an isotropic solid with positive Es and positive nu ≠ 1/2, inserting the shear modulus G = Es/(2(1 + nu)) and the bulk modulus K = Es/(3(1 − 2nu)) into the inverse biaxial modulus 1/(6G) + 2/(9K) gives (1 − nu)/Es. -/
theorem isotropic_inverse_biaxial_modulus (Es nu : ℝ) (hEs : 0 < Es) (hnu : 0 < nu) (hne : 9 * (Es / (3 * (1 - 2 * nu))) ≠ 0)
    (hne1 : 3 * (1 - 2 * nu) ≠ 0) :
    1 / (6 * (Es / (2 * (1 + nu)))) + 2 / (9 * (Es / (3 * (1 - 2 * nu)))) = (1 - nu) / Es := by
  field_simp
  ring

/-- For ds ≠ ts, the derivative of the bow factor exp(−ds/ls)·(ts/(ts − ds))² with respect to the polished depth ds, divided by the factor itself, equals −1/ls + 2/(ts − ds). -/
theorem log_derivative_of_bow_with_polished_depth (ts ls ds : ℝ) (hts : 0 < ts) (hls : 0 < ls) (hds : 0 < ds)
    (hne : exp ((-ds) / ls) * (ts / (ts - ds)) ^ 2 ≠ 0) (hne1 : ts - ds ≠ 0) :
    deriv (fun ds ↦ exp ((-ds) / ls) * (ts / (ts - ds)) ^ 2) ds / (exp ((-ds) / ls) * (ts / (ts - ds)) ^ 2) = (-1) / ls + 2 / (ts - ds) := by
  have hder : HasDerivAt (fun ds ↦ exp ((-ds) / ls) * (ts / (ts - ds)) ^ 2) _ ds :=
    ((hasDerivAt_id' _).fun_neg.div_const ls).exp.fun_mul (((hasDerivAt_const _ ts).fun_div ((hasDerivAt_id' _).const_sub ts) hne1).fun_pow 2)
  rw [hder.deriv]
  grind

end BowOfABackGroundWafer
